import Mathlib

/-!
# Interference of the 0–0 and 0–1 resonances in Raman excitation profiles

Consider resonance Raman scattering of a D₄ₕ molecule in the Stokes fundamental of a harmonic, undisplaced, nondegenerate mode of quantum ħω. The resonant Eᵤ state, at energy E₀, borrows transition moment from a remote Eᵤ state through first-order vibronic coupling; coupling within each pair is neglected.

Here av = ħω/2, Gm is the common half width at half maximum, and dl is the incident photon energy minus (E₀ + av). The 0–0 and 0–1 paths have denominators D₀ = −(dl + av + i·Gm) and D₁ = −(dl − av + i·Gm), with Nden = |D₀D₁|². Their amplitudes add for a₁g, b₁g and b₂g modes (symmetric tensor) and subtract for a₂g modes (antisymmetric tensor). The excitation profiles, taken as given, are Iplus = |1/D₀ + 1/D₁|² = 4(dl² + Gm²)/Nden and Iminus = |1/D₀ − 1/D₁|² = 4av²/Nden. The variable uu stands for dl² + Gm².
-/

open Real

namespace InterferenceOfTheAndResonancesIn

/-- The product of the Lorentzian denominators of the 0–0 and 0–1 resonances equals Nden = (dl² + Gm² − av²)² + 4av²Gm². -/
theorem product_of_lorentzian_denominators (av Gm dl Nden : ℝ) (hav : 0 < av) (hGm : 0 < Gm)
    (eNden : Nden = (dl ^ 2 + Gm ^ 2 - av ^ 2) ^ 2 + 4 * av ^ 2 * Gm ^ 2) :
    ((dl + av) ^ 2 + Gm ^ 2) * ((dl - av) ^ 2 + Gm ^ 2) = Nden := by
  subst eNden
  ring

/-- The ratio of the antisymmetric to the symmetric excitation profile is av²/(dl² + Gm²). -/
theorem antisymmetric_to_symmetric_profile_ratio (av Gm dl Nden Iminus Iplus : ℝ) (hav : 0 < av) (hGm : 0 < Gm) (hne : Nden ≠ 0)
    (hne1 : Iplus ≠ 0) (hne2 : dl ^ 2 + Gm ^ 2 ≠ 0)
    (eNden : Nden = (dl ^ 2 + Gm ^ 2 - av ^ 2) ^ 2 + 4 * av ^ 2 * Gm ^ 2)
    (eIminus : Iminus = 4 * av ^ 2 / Nden) (eIplus : Iplus = 4 * (dl ^ 2 + Gm ^ 2) / Nden) :
    Iminus / Iplus = av ^ 2 / (dl ^ 2 + Gm ^ 2) := by
  subst eIplus eIminus eNden
  field_simp

/-- Midway between the two resonances, at dl = 0, the symmetric profile equals 4Gm²/(av² + Gm²)². -/
theorem symmetric_profile_at_midpoint (av Gm : ℝ) (hav : 0 < av) (hGm : 0 < Gm)
    (hne : (0 ^ 2 + Gm ^ 2 - av ^ 2) ^ 2 + 4 * av ^ 2 * Gm ^ 2 ≠ 0) :
    4 * (0 ^ 2 + Gm ^ 2) / ((0 ^ 2 + Gm ^ 2 - av ^ 2) ^ 2 + 4 * av ^ 2 * Gm ^ 2) = 4 * Gm ^ 2 / (av ^ 2 + Gm ^ 2) ^ 2 := by
  ring

/-- Midway between the two resonances, at dl = 0, the antisymmetric profile equals 4av²/(av² + Gm²)². -/
theorem antisymmetric_profile_at_midpoint (av Gm : ℝ) (hav : 0 < av) (hGm : 0 < Gm)
    (hne : (0 ^ 2 + Gm ^ 2 - av ^ 2) ^ 2 + 4 * av ^ 2 * Gm ^ 2 ≠ 0) :
    4 * av ^ 2 / ((0 ^ 2 + Gm ^ 2 - av ^ 2) ^ 2 + 4 * av ^ 2 * Gm ^ 2) = 4 * av ^ 2 / (av ^ 2 + Gm ^ 2) ^ 2 := by
  ring

/-- The derivative of the symmetric profile with respect to uu is 4(av⁴ + 4av²Gm² − uu²) divided by the square of the profile's denominator (uu − av²)² + 4av²Gm². -/
theorem symmetric_profile_derivative (av Gm uu : ℝ) (hav : 0 < av) (hGm : 0 < Gm) (huu : 0 < uu)
    (hne : (uu - av ^ 2) ^ 2 + 4 * av ^ 2 * Gm ^ 2 ≠ 0)
    (hne1 : ((uu - av ^ 2) ^ 2 + 4 * av ^ 2 * Gm ^ 2) ^ 2 ≠ 0) :
    deriv (fun uu ↦ 4 * uu / ((uu - av ^ 2) ^ 2 + 4 * av ^ 2 * Gm ^ 2)) uu = 4 * (av ^ 4 + 4 * av ^ 2 * Gm ^ 2 - uu ^ 2) / ((uu - av ^ 2) ^ 2 + 4 * av ^ 2 * Gm ^ 2) ^ 2 := by
  have hder : HasDerivAt (fun uu ↦ 4 * uu / ((uu - av ^ 2) ^ 2 + 4 * av ^ 2 * Gm ^ 2)) _ uu :=
    ((hasDerivAt_id' _).const_mul 4).fun_div ((((hasDerivAt_id' _).sub_const (av ^ 2)).fun_pow 2).add_const (4 * av ^ 2 * Gm ^ 2)) hne
  rw [hder.deriv]
  ring

/-- The value av²(av² + 4Gm²) of uu² at which the symmetric profile is stationary in uu, minus the value (av² + Gm²)² of uu² at either resonance, equals Gm²(2av² − Gm²). -/
theorem uu_sq_at_stationary_point_minus_at_resonance (av Gm : ℝ) (hav : 0 < av) (hGm : 0 < Gm) :
    av ^ 2 * (av ^ 2 + 4 * Gm ^ 2) - (av ^ 2 + Gm ^ 2) ^ 2 = Gm ^ 2 * (2 * av ^ 2 - Gm ^ 2) := by
  ring

/-- Written in powers of the detuning, the common denominator Nden of the two profiles is dl⁴ − 2(av² − Gm²)dl² + (av² + Gm²)². -/
theorem profile_denominator_in_powers_of_detuning (av Gm dl Nden : ℝ) (hav : 0 < av) (hGm : 0 < Gm)
    (eNden : Nden = (dl ^ 2 + Gm ^ 2 - av ^ 2) ^ 2 + 4 * av ^ 2 * Gm ^ 2) :
    dl ^ 4 - 2 * (av ^ 2 - Gm ^ 2) * dl ^ 2 + (av ^ 2 + Gm ^ 2) ^ 2 = Nden := by
  subst eNden
  ring

end InterferenceOfTheAndResonancesIn
